import Mathlib

/-!
# Penetration terms of Slater shells in the potential of a spherical atom

A spherical atom or ion has a point nucleus and a fixed electron density built from Slater shells. Atomic units are used. An electron in shell n has the radial distribution Dₙ(s) = (2z)²ⁿ⁺¹ s²ⁿ exp(−2zs)/(2n)!, where z > 0 is the shell's exponent, not the nuclear charge. The distance from the nucleus is r > 0, and y = 2zr.

For n = 1, 2, 3:
q1, q2, q3 are ∫ᵣ^∞ Dₙ(s) ds, the fraction of the electron beyond r.
w1, w2, w3 are ∫ᵣ^∞ Dₙ(s)/s ds, minus the potential that this outer fraction produces at r.
p1, p2, p3 are the penetration terms, which each electron adds to the point-charge potential Q/r of the net charge Q.

The theorems take the closed forms of these quantities as given. Derivatives are with respect to r at fixed z.
-/

open Real

namespace PenetrationTermsOfSlaterShellsIn

/-- For a Slater electron with n = 1, the closed forms of q1 and w1 give q1/r − w1 = p1, the penetration term exp(−y)(1 + y/2)/r. -/
theorem penetration_term_n1_closed_form (r z y p1 q1 w1 : ℝ) (hr : 0 < r) (hz : 0 < z) (ey : y = 2 * z * r)
    (ep1 : p1 = exp (-y) * (1 + y / 2) / r) (eq1 : q1 = exp (-y) * (1 + y + y ^ 2 / 2))
    (ew1 : w1 = z * exp (-y) * (1 + y)) :
    q1 / r - w1 = p1 := by
  subst ew1 eq1 ep1 ey
  field_simp
  ring

/-- For a Slater electron with n = 2, the closed forms of q2 and w2 give q2/r − w2 = p2, the penetration term exp(−y)(1 + 3y/4 + y²/4 + y³/24)/r. -/
theorem penetration_term_n2_closed_form (r z y p2 q2 w2 : ℝ) (hr : 0 < r) (hz : 0 < z) (ey : y = 2 * z * r)
    (ep2 : p2 = exp (-y) * (1 + 3 * y / 4 + y ^ 2 / 4 + y ^ 3 / 24) / r)
    (eq2 : q2 = exp (-y) * (1 + y + y ^ 2 / 2 + y ^ 3 / 6 + y ^ 4 / 24))
    (ew2 : w2 = z / 2 * exp (-y) * (1 + y + y ^ 2 / 2 + y ^ 3 / 6)) :
    q2 / r - w2 = p2 := by
  subst ew2 eq2 ep2 ey
  field_simp
  ring

/-- For a Slater electron with n = 3, the closed forms of q3 and w3 give q3/r − w3 = p3, the penetration term exp(−y)(1 + 5y/6 + y²/3 + y³/12 + y⁴/72 + y⁵/720)/r. -/
theorem penetration_term_n3_closed_form (r z y p3 q3 w3 : ℝ) (hr : 0 < r) (hz : 0 < z) (ey : y = 2 * z * r)
    (ep3 : p3 = exp (-y) * (1 + 5 * y / 6 + y ^ 2 / 3 + y ^ 3 / 12 + y ^ 4 / 72 + y ^ 5 / 720) / r)
    (eq3 : q3 = exp (-y) * (1 + y + y ^ 2 / 2 + y ^ 3 / 6 + y ^ 4 / 24 + y ^ 5 / 120 + y ^ 6 / 720))
    (ew3 : w3 = z / 3 * exp (-y) * (1 + y + y ^ 2 / 2 + y ^ 3 / 6 + y ^ 4 / 24 + y ^ 5 / 120)) :
    q3 / r - w3 = p3 := by
  subst ew3 eq3 ep3 ey
  field_simp
  ring

/-- The radial derivative of the n = 1 penetration term is −q1/r², where q1 is the fraction of the electron beyond r. -/
theorem penetration_slope_n1_eq_neg_outer_fraction_div_r_sq (r z y q1 : ℝ) (hr : 0 < r) (hz : 0 < z) (ey : y = 2 * z * r)
    (eq1 : q1 = exp (-y) * (1 + y + y ^ 2 / 2)) :
    deriv (fun r ↦ exp (-(2 * z * r)) * (1 + 2 * z * r / 2) / r) r = (-q1) / r ^ 2 := by
  subst eq1 ey
  have hder : HasDerivAt (fun r ↦ exp (-(2 * z * r)) * (1 + 2 * z * r / 2) / r) _ r :=
    (((hasDerivAt_id' _).const_mul (2 * z)).fun_neg.exp.fun_mul ((((hasDerivAt_id' _).const_mul (2 * z)).div_const 2).const_add 1)).fun_div (hasDerivAt_id' _) (by positivity)
  rw [hder.deriv]
  ring

/-- The radial derivative of the n = 2 penetration term is −q2/r², where q2 is the fraction of the electron beyond r. -/
theorem penetration_slope_n2_eq_neg_outer_fraction_div_r_sq (r z y q2 : ℝ) (hr : 0 < r) (hz : 0 < z) (ey : y = 2 * z * r)
    (eq2 : q2 = exp (-y) * (1 + y + y ^ 2 / 2 + y ^ 3 / 6 + y ^ 4 / 24)) :
    deriv (fun r ↦ exp (-(2 * z * r)) * (1 + 3 * (2 * z * r) / 4 + (2 * z * r) ^ 2 / 4 + (2 * z * r) ^ 3 / 24) / r) r = (-q2) / r ^ 2 := by
  subst eq2 ey
  have hder : HasDerivAt (fun r ↦ exp (-(2 * z * r)) * (1 + 3 * (2 * z * r) / 4 + (2 * z * r) ^ 2 / 4 + (2 * z * r) ^ 3 / 24) / r) _ r :=
    (((hasDerivAt_id' _).const_mul (2 * z)).fun_neg.exp.fun_mul (((((((hasDerivAt_id' _).const_mul (2 * z)).const_mul 3).div_const 4).const_add 1).fun_add ((((hasDerivAt_id' _).const_mul (2 * z)).fun_pow 2).div_const 4)).fun_add ((((hasDerivAt_id' _).const_mul (2 * z)).fun_pow 3).div_const 24))).fun_div (hasDerivAt_id' _) (by positivity)
  rw [hder.deriv]
  ring

/-- The radial derivative of the n = 3 penetration term is −q3/r², where q3 is the fraction of the electron beyond r. -/
theorem penetration_slope_n3_eq_neg_outer_fraction_div_r_sq (r z y q3 : ℝ) (hr : 0 < r) (hz : 0 < z) (ey : y = 2 * z * r)
    (eq3 : q3 = exp (-y) * (1 + y + y ^ 2 / 2 + y ^ 3 / 6 + y ^ 4 / 24 + y ^ 5 / 120 + y ^ 6 / 720)) :
    deriv (fun r ↦ exp (-(2 * z * r)) * (1 + 5 * (2 * z * r) / 6 + (2 * z * r) ^ 2 / 3 + (2 * z * r) ^ 3 / 12 + (2 * z * r) ^ 4 / 72 + (2 * z * r) ^ 5 / 720) / r) r = (-q3) / r ^ 2 := by
  subst eq3 ey
  have hder : HasDerivAt (fun r ↦ exp (-(2 * z * r)) * (1 + 5 * (2 * z * r) / 6 + (2 * z * r) ^ 2 / 3 + (2 * z * r) ^ 3 / 12 + (2 * z * r) ^ 4 / 72 + (2 * z * r) ^ 5 / 720) / r) _ r :=
    (((hasDerivAt_id' _).const_mul (2 * z)).fun_neg.exp.fun_mul (((((((((hasDerivAt_id' _).const_mul (2 * z)).const_mul 5).div_const 6).const_add 1).fun_add ((((hasDerivAt_id' _).const_mul (2 * z)).fun_pow 2).div_const 3)).fun_add ((((hasDerivAt_id' _).const_mul (2 * z)).fun_pow 3).div_const 12)).fun_add ((((hasDerivAt_id' _).const_mul (2 * z)).fun_pow 4).div_const 72)).fun_add ((((hasDerivAt_id' _).const_mul (2 * z)).fun_pow 5).div_const 720))).fun_div (hasDerivAt_id' _) (by positivity)
  rw [hder.deriv]
  ring

end PenetrationTermsOfSlaterShellsIn
